import Mathlib

/-!
# Fermi and Bose factors and the Drude weight in the phonon-limited resistivity of a metal

In the Boltzmann treatment of a metal's resistivity, electrons scatter by absorbing or emitting phonons that stay in equilibrium at temperature T. Here y = (ε − μ)/(k_B T) is the electron energy ε measured from the chemical potential μ, and w = ħω/(k_B T) is the phonon energy, both dimensionless. The Fermi occupations at y and y + w are fa and fb; nb is the Bose occupation at w.

The Drude weight is ε₀Ωₚ² = 2e²N_F⟨vₓ²⟩, with N_F the Fermi-level density of states per spin and volume, and ⟨vₓ²⟩ the Fermi-surface mean squared x-velocity. For a parabolic band, ms is the mass, en the Fermi energy, hb is ħ, and kk = √(2·ms·en)/hb is the Fermi wave number. Taken as given are the number of states per spin and volume below en, kk³/(6π²), the electron density nₑ = kk³/(3π²), and ⟨vₓ²⟩ = 2·en/(3·ms).
-/

open Real

namespace FermiAndBoseFactorsAndThe

/-- Minus the derivative of the Fermi function with respect to the dimensionless energy y equals fa(1 − fa), the probability that a state is occupied times the probability that it is empty. -/
theorem neg_deriv_fermi_eq_occupied_mul_empty (y fa : ℝ) (efa : fa = 1 / (exp y + 1)) :
    -deriv (fun y ↦ 1 / (exp y + 1)) y = fa * (1 - fa) := by
  subst efa
  have hder : HasDerivAt (fun y ↦ 1 / (exp y + 1)) _ y :=
    (hasDerivAt_const _ 1).fun_div ((hasDerivAt_id' _).exp.add_const 1) (by positivity)
  rw [hder.deriv]
  field_simp
  ring

/-- For a parabolic band, the density of states per spin and volume, the derivative of the state count kk³/(6π²) with respect to en, equals 3nₑ/(4·en). -/
theorem parabolic_band_density_of_states (en ms hb kk : ℝ) (hen : 0 < en) (hms : 0 < ms) (hhb : 0 < hb)
    (ekk : kk = √(2 * ms * en) / hb) :
    deriv (fun en ↦ (√(2 * ms * en) / hb) ^ 3 / (6 * π ^ 2)) en = 3 * (kk ^ 3 / (3 * π ^ 2)) / (4 * en) := by
  subst ekk
  have hder : HasDerivAt (fun en ↦ (√(2 * ms * en) / hb) ^ 3 / (6 * π ^ 2)) _ en :=
    (((((hasDerivAt_id' _).const_mul (2 * ms)).sqrt (by positivity)).div_const hb).fun_pow 3).div_const (6 * π ^ 2)
  rw [hder.deriv]
  grind

/-- For a parabolic band, twice the density of states per spin and volume times ⟨vₓ²⟩ = 2·en/(3·ms) equals nₑ/ms. This product is the Drude weight divided by e². -/
theorem parabolic_band_drude_factor_eq_density_div_mass (en ms hb kk : ℝ) (hen : 0 < en) (hms : 0 < ms) (hhb : 0 < hb)
    (ekk : kk = √(2 * ms * en) / hb) :
    2 * deriv (fun en ↦ (√(2 * ms * en) / hb) ^ 3 / (6 * π ^ 2)) en * (2 * en / (3 * ms)) = kk ^ 3 / (3 * π ^ 2) / ms := by
  subst ekk
  have hder : HasDerivAt (fun en ↦ (√(2 * ms * en) / hb) ^ 3 / (6 * π ^ 2)) _ en :=
    (((((hasDerivAt_id' _).const_mul (2 * ms)).sqrt (by positivity)).div_const hb).fun_pow 3).div_const (6 * π ^ 2)
  rw [hder.deriv]
  grind

/-- In equilibrium, the occupation factor nb·fa·(1 − fb) for phonon absorption from y to y + w equals the factor (nb + 1)·fb·(1 − fa) for the reverse emission. -/
theorem absorption_emission_thermal_factors_balance (w y fa fb nb : ℝ) (hw : 0 < w) (hne : exp w - 1 ≠ 0) (efa : fa = 1 / (exp y + 1))
    (efb : fb = 1 / (exp (y + w) + 1)) (enb : nb = 1 / (exp w - 1)) :
    nb * fa * (1 - fb) = (nb + 1) * fb * (1 - fa) := by
  subst enb efb efa
  simp only [Real.exp_add, Real.exp_sub, Real.exp_neg]
  field_simp
  ring

/-- The probability fa(1 − fb) that a state at y is occupied and a state at y + w is empty equals nb + 1 times the difference fa − fb of their Fermi occupations. -/
theorem occupied_mul_empty_eq_bose_factor_mul_fermi_difference (w y fa fb nb : ℝ) (hw : 0 < w) (hne : exp w - 1 ≠ 0) (efa : fa = 1 / (exp y + 1))
    (efb : fb = 1 / (exp (y + w) + 1)) (enb : nb = 1 / (exp w - 1)) :
    fa * (1 - fb) = (nb + 1) * (fa - fb) := by
  subst enb efb efa
  simp only [Real.exp_add, Real.exp_sub, Real.exp_neg]
  field_simp
  ring

end FermiAndBoseFactorsAndThe
